import Mathlib

/-!
# Barrier and Reaction Energy for Crossing Potential Curves

Methane splits on a metal surface into adsorbed CH₃ and H. Along the C–H stretch x, the reactant lies at x = 0 with energy 0 and the product at x = w with energy y, the reaction energy. The barrier is the energy at which the reactant and product curves cross, without coupling between them or zero-point energy.

In the linear model the reactant curve is a·x and the product curve is y + b·(w − x), so a and b are the magnitudes of the two slopes. The reaction energy of the reverse reaction is z = −y. In the parabolic model the curves are q·(x/w)² and y + q·(1 − x/w)², where q is the energy of the reactant curve at x = w.
-/

open Real

namespace BarrierAndReactionEnergyForCrossing

/-- At the stretch x = (y + b·w)/(a + b), the reactant line and the product line have the same energy. -/
theorem lines_meet_at_crossing (a b w y : ℝ) (ha : 0 < a) (hb : 0 < b) (hw : 0 < w) :
    a * (y + b * w) / (a + b) = y + b * (w - (y + b * w) / (a + b)) := by
  field_simp
  ring

/-- In the linear model, the derivative of the forward barrier with respect to the reaction energy y is a/(a + b). -/
theorem deriv_forward_barrier_linear (a b w y : ℝ) (ha : 0 < a) (hb : 0 < b) (hw : 0 < w) :
    deriv (fun y ↦ a * (y + b * w) / (a + b)) y = a / (a + b) := by
  have hder : HasDerivAt (fun y ↦ a * (y + b * w) / (a + b)) _ y :=
    (((hasDerivAt_id' _).add_const (b * w)).const_mul a).div_const (a + b)
  rw [hder.deriv]
  ring

/-- In the linear model, the derivative of the reverse barrier with respect to the reverse reaction energy z is b/(a + b). -/
theorem deriv_reverse_barrier_linear (a b w z : ℝ) (ha : 0 < a) (hb : 0 < b) (hw : 0 < w) :
    deriv (fun z ↦ a * (b * w - z) / (a + b) + z) z = b / (a + b) := by
  have hder : HasDerivAt (fun z ↦ a * (b * w - z) / (a + b) + z) _ z :=
    ((((hasDerivAt_id' _).const_sub (b * w)).const_mul a).div_const (a + b)).fun_add (hasDerivAt_id' _)
  rw [hder.deriv]
  field_simp
  ring

/-- At the relative stretch x/w = 1/2 + y/(2q), the reactant parabola and the product parabola have the same energy. -/
theorem parabolas_meet_at_crossing (q y : ℝ) (hq : 0 < q) :
    q * (1 / 2 + y / (2 * q)) ^ 2 = y + q * (1 / 2 - y / (2 * q)) ^ 2 := by
  field_simp
  ring

/-- The derivative of the parabolic model's forward barrier, (q + y)²/(4q), with respect to the reaction energy y is 1/2 + y/(2q). -/
theorem deriv_forward_barrier_parabolic (q y : ℝ) (hq : 0 < q) :
    deriv (fun y ↦ (q + y) ^ 2 / (4 * q)) y = 1 / 2 + y / (2 * q) := by
  have hder : HasDerivAt (fun y ↦ (q + y) ^ 2 / (4 * q)) _ y :=
    (((hasDerivAt_id' _).const_add q).fun_pow 2).div_const (4 * q)
  rw [hder.deriv]
  field_simp
  ring

end BarrierAndReactionEnergyForCrossing
